import Mathlib

/-!
# Flare bias correction for dark lines in lithography

Dark lines of mask width w repeat with pitch p, both quoted at wafer scale; on the mask they are 4 times as large. The absorber is perfectly dark and the pattern density uniform, so the flare F, in units of the open-field intensity, is T times the clear fraction, where T is the total weight of the scatter kernel. The printed width is modelled as CD = L + M (w − L) − S F, with target width L, M = ∂CD/∂w at fixed flare and S = −∂CD/∂F at fixed mask width. A correction step computes F from the current w and returns the new mask width L + (S/M) F.

One theorem uses a curved model instead, CD = L + A (w − L) + B (w − L)² − S Fs, where Fs is the flare, A is ∂CD/∂w at w = L, and B is the coefficient of the quadratic term.
-/

open Real

namespace FlareBiasCorrectionForDarkLines

/-- If the clear fraction is wrongly taken as 1 − w/(4p), a wafer-scale width over a mask-scale pitch, the derivative of the correction step with respect to w is −ST/(4Mp). -/
theorem correction_step_slope_with_mismatched_scales (w p L M S T : ℝ) (hw : 0 < w) (hp : 0 < p) (hL : 0 < L) (hM : 0 < M) (hS : 0 < S)
    (hT : 0 < T) :
    deriv (fun w ↦ L + S * T / M * (1 - w / (4 * p))) w = (-S) * T / (4 * M * p) := by
  have hder : HasDerivAt (fun w ↦ L + S * T / M * (1 - w / (4 * p))) _ w :=
    ((((hasDerivAt_id' _).div_const (4 * p)).const_sub 1).const_mul (S * T / M)).const_add L
  rw [hder.deriv]
  ring

/-- With the correct clear fraction 1 − w/p, the derivative of the correction step with respect to the current mask width w is −ST/(Mp). -/
theorem correction_step_slope (w p L M S T : ℝ) (hw : 0 < w) (hp : 0 < p) (hL : 0 < L) (hM : 0 < M) (hS : 0 < S)
    (hT : 0 < T) :
    deriv (fun w ↦ L + S * T / M * (1 - w / p)) w = (-S) * T / (M * p) := by
  have hder : HasDerivAt (fun w ↦ L + S * T / M * (1 - w / p)) _ w :=
    ((((hasDerivAt_id' _).div_const p).const_sub 1).const_mul (S * T / M)).const_add L
  rw [hder.deriv]
  ring

/-- In the linear model, a mask width of L + q(p − L) with q = ST/(Mp) prints exactly at the target width L under the flare T(1 − L/p). -/
theorem linear_model_on_target_at_first_corrected_width (p L M S T : ℝ) (hp : 0 < p) (hL : 0 < L) (hM : 0 < M) (hS : 0 < S) (hT : 0 < T) :
    L + M * (S * T / (M * p)) * (p - L) - S * T * (1 - L / p) = L := by
  field_simp
  ring

/-- In the curved model, the derivative with respect to the flare Fs of the bias w − L that prints on target is S divided by ∂CD/∂w at that bias. -/
theorem deriv_on_target_bias_wrt_flare_curved_model (S A B Fs : ℝ) (hS : 0 < S) (hA : 0 < A) (hB : 0 < B) (hFs : 0 < Fs)
    (hne : A + 2 * B * (((-A) + √(A ^ 2 + 4 * B * S * Fs)) / (2 * B)) ≠ 0) :
    deriv (fun Fs ↦ ((-A) + √(A ^ 2 + 4 * B * S * Fs)) / (2 * B)) Fs = S / (A + 2 * B * (((-A) + √(A ^ 2 + 4 * B * S * Fs)) / (2 * B))) := by
  have hder : HasDerivAt (fun Fs ↦ ((-A) + √(A ^ 2 + 4 * B * S * Fs)) / (2 * B)) _ Fs :=
    (((((hasDerivAt_id' _).const_mul (4 * B * S)).const_add (A ^ 2)).sqrt (by positivity)).const_add (-A)).div_const (2 * B)
  rw [hder.deriv]
  grind

end FlareBiasCorrectionForDarkLines
